import Mathlib

/-!
# Periodic heating of a metal film on a substrate: front admittance and phase lag

A film on a thick substrate is heated periodically at its front, with angular frequency ω. Heat flows along the normal.

For the temperature profile in the film, x is the depth below the front, L0 the film thickness, k0 the film conductivity and Y0 the admittance (flux per temperature) at the bottom. The profile varies as cosh and sinh of s0·(L0 − x). Here s0 and Y0 are positive real numbers in place of the complex values of the periodic problem.

For the phase, the film has a single temperature. With c the film heat capacity per area, e the substrate effusivity and G the interface conductance per area, u = e√(ω/2)/G and g = c√(2ω)/e. Tg is the tangent of the phase lag of the film temperature behind the absorbed flux.
-/

open Real

namespace PeriodicHeatingOfAMetalFilm

/-- For the given temperature profile, the conductive heat flux at the bottom of the film equals Y0 times the temperature there. -/
theorem flux_at_film_bottom_eq_admittance_mul_temperature (k0 s0 L0 Y0 : ℝ) (hk0 : 0 < k0) (hs0 : 0 < s0) (hL0 : 0 < L0) (hY0 : 0 < Y0) :
    (-k0) * deriv (fun x ↦ cosh (s0 * (L0 - x)) + Y0 / (k0 * s0) * sinh (s0 * (L0 - x))) L0 = Y0 * (cosh (s0 * (L0 - L0)) + Y0 / (k0 * s0) * sinh (s0 * (L0 - L0))) := by
  have hder : HasDerivAt (fun x ↦ cosh (s0 * (L0 - x)) + Y0 / (k0 * s0) * sinh (s0 * (L0 - x))) _ L0 :=
    (((hasDerivAt_id' _).const_sub L0).const_mul s0).cosh.fun_add ((((hasDerivAt_id' _).const_sub L0).const_mul s0).sinh.const_mul (Y0 / (k0 * s0)))
  rw [hder.deriv]
  simp only [Real.sinh_eq, Real.cosh_eq, Real.tanh_eq_sinh_div_cosh]
  field_simp
  ring

/-- For the same profile, with a nonzero front temperature, the ratio of heat flux to temperature at the front is (Y0 + k0·s0·tanh(s0·L0)) / (1 + Y0·tanh(s0·L0)/(k0·s0)). -/
theorem front_admittance_of_film (k0 s0 L0 Y0 : ℝ) (hk0 : 0 < k0) (hs0 : 0 < s0) (hL0 : 0 < L0) (hY0 : 0 < Y0)
    (hne : cosh (s0 * (L0 - 0)) + Y0 / (k0 * s0) * sinh (s0 * (L0 - 0)) ≠ 0) :
    (-k0) * deriv (fun x ↦ cosh (s0 * (L0 - x)) + Y0 / (k0 * s0) * sinh (s0 * (L0 - x))) 0 / (cosh (s0 * (L0 - 0)) + Y0 / (k0 * s0) * sinh (s0 * (L0 - 0))) = (Y0 + k0 * s0 * tanh (s0 * L0)) / (1 + Y0 * tanh (s0 * L0) / (k0 * s0)) := by
  have hder : HasDerivAt (fun x ↦ cosh (s0 * (L0 - x)) + Y0 / (k0 * s0) * sinh (s0 * (L0 - x))) _ 0 :=
    (((hasDerivAt_id' _).const_sub L0).const_mul s0).cosh.fun_add ((((hasDerivAt_id' _).const_sub L0).const_mul s0).sinh.const_mul (Y0 / (k0 * s0)))
  rw [hder.deriv]
  simp only [Real.sinh_eq, Real.cosh_eq, Real.tanh_eq_sinh_div_cosh]
  field_simp
  ring

/-- With β = g/(2u), which is Gc/e², the expression [1 + 2βu(1 + 2u + 2u²)]/(1 + 2u) for the tangent of the phase lag equals g + (1 + 2gu²)/(1 + 2u). -/
theorem phase_lag_tangent_in_terms_of_u_and_g (u g Tg : ℝ) (hu : 0 < u) (hg : 0 < g) (eTg : Tg = g + (1 + 2 * g * u ^ 2) / (1 + 2 * u)) :
    (1 + 2 * (g / (2 * u)) * u * (1 + 2 * u + 2 * u ^ 2)) / (1 + 2 * u) = Tg := by
  subst eTg
  field_simp
  ring

/-- At fixed g, replacing u by (1 − gu)/(g(1 + 2u)) leaves the tangent of the phase lag unchanged, provided the denominator 1 + 2u formed with the new value is not zero. -/
theorem phase_lag_tangent_unchanged_by_conjugate_u (u g Tg : ℝ) (hu : 0 < u) (hg : 0 < g)
    (hne : 1 + 2 * ((1 - g * u) / (g * (1 + 2 * u))) ≠ 0)
    (eTg : Tg = g + (1 + 2 * g * u ^ 2) / (1 + 2 * u)) :
    g + (1 + 2 * g * ((1 - g * u) / (g * (1 + 2 * u))) ^ 2) / (1 + 2 * ((1 - g * u) / (g * (1 + 2 * u)))) = Tg := by
  subst eTg
  grind

end PeriodicHeatingOfAMetalFilm
